import Mathlib

/-!
# Contact resistance with a resistive metal fed from the opposite end

A metal layer lies on a semiconductor layer along a contact of length d and width W. The steady total current J0 enters the semiconductor at x = 0 and leaves the metal at x = d; no current crosses the other two layer ends. Both layers and the interface are ohmic, and nothing varies along the width. Rs and Rm are the sheet resistances of semiconductor and metal, and x is the position along the contact. Js is the current in the semiconductor at x, positive toward increasing x, and J0 − Js is that in the metal. u is the interface voltage at x, semiconductor potential minus metal potential. L is the transfer length √(ρ/(Rs + Rm)), where ρ is the specific contact resistivity of the interface. The contact resistance is the potential of the semiconductor at x = 0 minus that of the metal at x = d, divided by J0.
-/

open Real

namespace ContactResistanceWithAResistiveMetal

/-- The derivative of the semiconductor current with respect to x, multiplied by −(Rs + Rm)L²/W, equals the interface voltage u. Both the current and the voltage are given by their hyperbolic profiles. -/
theorem interface_voltage_from_semiconductor_current_slope (x d L Rs Rm W J0 u : ℝ) (hx : 0 < x) (hd : 0 < d) (hL : 0 < L) (hRs : 0 < Rs)
    (hRm : 0 < Rm) (hW : 0 < W) (hJ0 : 0 < J0)
    (eu : u = J0 * L * (Rs * cosh ((d - x) / L) + Rm * cosh (x / L)) / (W * sinh (d / L))) :
    (-(Rs + Rm)) * L ^ 2 * deriv (fun x ↦ J0 * (Rm + (Rs * sinh ((d - x) / L) - Rm * sinh (x / L)) / sinh (d / L)) / (Rs + Rm)) x / W = u := by
  subst eu
  have hder : HasDerivAt (fun x ↦ J0 * (Rm + (Rs * sinh ((d - x) / L) - Rm * sinh (x / L)) / sinh (d / L)) / (Rs + Rm)) _ x :=
    ((((((((hasDerivAt_id' _).const_sub d).div_const L).sinh.const_mul Rs).fun_sub (((hasDerivAt_id' _).div_const L).sinh.const_mul Rm)).div_const (sinh (d / L))).const_add Rm).const_mul J0).div_const (Rs + Rm)
  rw [hder.deriv]
  field_simp
  ring

/-- The derivative of the hyperbolic interface voltage profile with respect to x equals −(Rs·Js − Rm·(J0 − Js))/W, the difference of the Ohm's-law potential slopes in the two layers. -/
theorem interface_voltage_slope_from_layer_currents (x d L Rs Rm W J0 Js : ℝ) (hx : 0 < x) (hd : 0 < d) (hL : 0 < L) (hRs : 0 < Rs)
    (hRm : 0 < Rm) (hW : 0 < W) (hJ0 : 0 < J0)
    (eJs : Js = J0 * (Rm + (Rs * sinh ((d - x) / L) - Rm * sinh (x / L)) / sinh (d / L)) / (Rs + Rm)) :
    deriv (fun x ↦ J0 * L * (Rs * cosh ((d - x) / L) + Rm * cosh (x / L)) / (W * sinh (d / L))) x = (-(Rs * Js - Rm * (J0 - Js))) / W := by
  subst eJs
  have hder : HasDerivAt (fun x ↦ J0 * L * (Rs * cosh ((d - x) / L) + Rm * cosh (x / L)) / (W * sinh (d / L))) _ x :=
    ((((((hasDerivAt_id' _).const_sub d).div_const L).cosh.const_mul Rs).fun_add (((hasDerivAt_id' _).div_const L).cosh.const_mul Rm)).const_mul (J0 * L)).div_const (W * sinh (d / L))
  rw [hder.deriv]
  field_simp
  ring

/-- With the metal sheet resistance set to zero, the formula for the contact resistance times the width reduces to Rs·L·coth(d/L). -/
theorem width_times_resistance_for_perfectly_conducting_metal (d L Rs : ℝ) (hd : 0 < d) (hL : 0 < L) (hRs : 0 < Rs) (hne : Rs + 0 ≠ 0)
    (hne1 : (Rs + 0) * sinh (d / L) ≠ 0) :
    Rs * 0 * d / (Rs + 0) + L * ((Rs ^ 2 + 0 ^ 2) * cosh (d / L) + 2 * Rs * 0) / ((Rs + 0) * sinh (d / L)) = Rs * L * cosh (d / L) / sinh (d / L) := by
  field_simp
  ring

end ContactResistanceWithAResistiveMetal
